import Mathlib

/-!
# Derivatives of the return detection probability under first-photon pile-up

A single-photon detector is armed at each laser pulse and records only the first detection of the cycle. A filter of transmission a attenuates ambient light and a short laser return alike. With the filter open (a = 1), ambient light gives Poisson detections at the constant rate bb, and the return, arriving at delay tt after the pulse, gives an independent Poisson number of detections with mean s. Dark counts and afterpulses are neglected.

The detector is still armed at tt with probability exp(−a·bb·tt), and at least one signal photon is detectable with probability 1 − exp(−a·s). The return is therefore recorded with probability exp(−a·bb·tt)·(1 − exp(−a·s)). For a weak return, a·s ≪ 1, this is approximately s·a·exp(−a·bb·tt). The theorems give the derivatives with respect to a that are used to find the best transmission.
-/

open Real

namespace DerivativesOfTheReturnDetectionProbability

/-- For positive a, bb, tt and s, the probability exp(−a·bb·tt)·(1 − exp(−a·s)) of recording the return has the derivative exp(−a·bb·tt)·((s + bb·tt)·exp(−a·s) − bb·tt) with respect to the transmission a. -/
theorem deriv_return_detection_probability_wrt_transmission (a bb tt s : ℝ) (ha : 0 < a) (hbb : 0 < bb) (htt : 0 < tt) (hs : 0 < s) :
    deriv (fun a ↦ exp ((-a) * bb * tt) * (1 - exp ((-a) * s))) a = exp ((-a) * bb * tt) * ((s + bb * tt) * exp ((-a) * s) - bb * tt) := by
  have hder : HasDerivAt (fun a ↦ exp ((-a) * bb * tt) * (1 - exp ((-a) * s))) _ a :=
    (((hasDerivAt_id' _).fun_neg.mul_const bb).mul_const tt).exp.fun_mul (((hasDerivAt_id' _).fun_neg.mul_const s).exp.const_sub 1)
  rw [hder.deriv]
  ring

/-- For positive a, bb and tt, the product a·exp(−a·bb·tt) of the transmission and the probability that the detector is still armed at delay tt has the derivative (1 − a·bb·tt)·exp(−a·bb·tt) with respect to a. -/
theorem deriv_transmission_times_armed_probability (a bb tt : ℝ) (ha : 0 < a) (hbb : 0 < bb) (htt : 0 < tt) :
    deriv (fun a ↦ a * exp ((-a) * bb * tt)) a = (1 - a * bb * tt) * exp ((-a) * bb * tt) := by
  have hder : HasDerivAt (fun a ↦ a * exp ((-a) * bb * tt)) _ a :=
    (hasDerivAt_id' _).fun_mul (((hasDerivAt_id' _).fun_neg.mul_const bb).mul_const tt).exp
  rw [hder.deriv]
  ring

end DerivativesOfTheReturnDetectionProbability
